import Mathlib

/-!
# Copper depletion in a cylindrical via under uniform plating current

A cylindrical via of radius R and depth L is filled with a copper electrolyte. Copper ions enter at the mouth and are deposited on the sidewall and the floor with the same current density i everywhere. They move by steady diffusion alone, and no reaction in the liquid produces or removes them.

z is the depth below the mouth, r the distance from the axis, and c0 the mean copper concentration over the mouth. g = i/(nFD), with i > 0 the magnitude of the current density, n the number of electrons per ion, F the Faraday constant and D the diffusion coefficient.

The mean concentration over the cross-section at depth z is c0 − g((2Lz − z²)/R + z). The local concentration is this mean plus g(R/4 − r²/(2R)), which presumes a mouth profile of the same radial form.
-/

open Real

namespace CopperDepletionInACylindricalVia

/-- For the parabolic mean concentration profile, −πR² times the derivative with respect to depth at z equals g times the total area of the sidewall below z and the floor. -/
theorem mean_gradient_matches_copper_consumption_below (z L R g c0 : ℝ) (hz : 0 < z) (hL : 0 < L) (hR : 0 < R) (hg : 0 < g) (hc0 : 0 < c0) :
    (-π) * R ^ 2 * deriv (fun z ↦ c0 - g * ((2 * L * z - z ^ 2) / R + z)) z = g * (2 * π * R * (L - z) + π * R ^ 2) := by
  have hder : HasDerivAt (fun z ↦ c0 - g * ((2 * L * z - z ^ 2) / R + z)) _ z :=
    ((((((hasDerivAt_id' _).const_mul (2 * L)).fun_sub ((hasDerivAt_id' _).fun_pow 2)).div_const R).fun_add (hasDerivAt_id' _)).const_mul g).const_sub c0
  rw [hder.deriv]
  field_simp
  ring

/-- At the floor, z = L, the expression for the mean concentration becomes c0 − g(L²/R + L). -/
theorem mean_concentration_at_floor (L R g c0 : ℝ) (hL : 0 < L) (hR : 0 < R) (hg : 0 < g) (hc0 : 0 < c0) :
    c0 - g * ((2 * L * L - L ^ 2) / R + L) = c0 - g * (L ^ 2 / R + L) := by
  ring

/-- Halving both the radius and the depth of the via halves the length L²/R + L, which multiplies g in the drop of the mean concentration from mouth to floor. -/
theorem halving_via_dimensions_halves_depletion_length (L R : ℝ) (hL : 0 < L) (hR : 0 < R) :
    (L / 2) ^ 2 / (R / 2) + L / 2 = (L ^ 2 / R + L) / 2 := by
  ring

/-- The length L²/R + L, made up of the sidewall term and the floor term, is 1 + L/R times the floor term L alone. -/
theorem depletion_length_to_depth_ratio (L R : ℝ) (hL : 0 < L) (hR : 0 < R) :
    (L ^ 2 / R + L) / L = 1 + L / R := by
  field_simp
  ring

/-- At the floor, the local concentration falls with depth at the rate g, whatever the distance r > 0 from the axis. -/
theorem local_concentration_gradient_at_floor (r L R g c0 : ℝ) (hr : 0 < r) (hL : 0 < L) (hR : 0 < R) (hg : 0 < g) (hc0 : 0 < c0) :
    -deriv (fun z ↦ c0 - g * ((2 * L * z - z ^ 2) / R + z) + g * (R / 4 - r ^ 2 / (2 * R))) L = g := by
  have hder : HasDerivAt (fun z ↦ c0 - g * ((2 * L * z - z ^ 2) / R + z) + g * (R / 4 - r ^ 2 / (2 * R))) _ L :=
    (((((((hasDerivAt_id' _).const_mul (2 * L)).fun_sub ((hasDerivAt_id' _).fun_pow 2)).div_const R).fun_add (hasDerivAt_id' _)).const_mul g).const_sub c0).add_const (g * (R / 4 - r ^ 2 / (2 * R)))
  rw [hder.deriv]
  ring

/-- At the corner where the sidewall meets the floor, r = R and z = L, the expression for the local concentration becomes c0 − g(L²/R + L + R/4). -/
theorem local_concentration_at_floor_corner (L R g c0 : ℝ) (hL : 0 < L) (hR : 0 < R) (hg : 0 < g) (hc0 : 0 < c0) :
    c0 - g * ((2 * L * L - L ^ 2) / R + L) + g * (R / 4 - R ^ 2 / (2 * R)) = c0 - g * (L ^ 2 / R + L + R / 4) := by
  field_simp
  ring

end CopperDepletionInACylindricalVia
